import Mathlib

/-!
# Soot limit of a CO/CO₂ gas from a two-state graphite site

An ideal CO/CO₂ gas exchanges carbon with graphite through C(s) + CO₂ ⇌ 2 CO, with equilibrium constant Kt. The CO mole fraction is x, that of CO₂ is 1 − x, and v is the total pressure divided by the standard pressure. With k = Kt/v, the gas imposes the carbon activity x²/(k(1 − x)).

A graphite edge site is bare or carries an oxygen atom. In step 1, CO₂ leaves oxygen on the bare site and departs as CO: forward rate A = a·(1 − x)·v, backward rate A′ = ap·x·v. In step 2, the oxygen departs as CO, taking a carbon atom from the solid: forward rate B = b, backward rate B′ = bs·x·v. The rate constants a, ap, b, bs are positive. Each step balances separately at equilibrium, which gives the premise bs = a·b/(Kt·ap).
-/

open Real

namespace SootLimitOfACoCo

/-- For x > 0 and x ≠ 1, the factor x²/(1 − x) of the carbon activity has the derivative x(2 − x)/(1 − x)² with respect to the CO mole fraction x. -/
theorem deriv_of_carbon_activity_composition_factor (x : ℝ) (hx : 0 < x) (hne : 1 - x ≠ 0) (hne1 : (1 - x) ^ 2 ≠ 0) :
    deriv (fun x ↦ x ^ 2 / (1 - x)) x = x * (2 - x) / (1 - x) ^ 2 := by
  have hder : HasDerivAt (fun x ↦ x ^ 2 / (1 - x)) _ x :=
    ((hasDerivAt_id' _).fun_pow 2).fun_div ((hasDerivAt_id' _).const_sub 1) hne
  rw [hder.deriv]
  ring

/-- Under the equilibrium constraint on the rate constants, the product of the backward (depositing) rates minus the product of the forward (gasifying) rates is A′B′ − AB = ap·bs·v²·(x² + kx − k), with k = Kt/v. -/
theorem cycle_product_difference_eq_multiple_of_soot_quadratic (x v Kt a ap b bs : ℝ) (hx : 0 < x) (hv : 0 < v) (hKt : 0 < Kt) (ha : 0 < a)
    (hap : 0 < ap) (hb : 0 < b) (ebs : bs = a * b / (Kt * ap)) :
    ap * x * v * bs * x * v - a * (1 - x) * v * b = ap * bs * v ^ 2 * (x ^ 2 + Kt / v * x - Kt / v) := by
  subst ebs
  field_simp
  ring

/-- Under the equilibrium constraint on the rate constants and for nonzero denominators, the ratio A′B′/(AB) of the backward to the forward rate product equals the carbon activity x²/(k(1 − x)), with k = Kt/v. -/
theorem cycle_product_ratio_eq_carbon_activity (x v Kt a ap b bs : ℝ) (hx : 0 < x) (hv : 0 < v) (hKt : 0 < Kt) (ha : 0 < a)
    (hap : 0 < ap) (hb : 0 < b) (hne : a * (1 - x) * v * b ≠ 0) (hne1 : Kt / v * (1 - x) ≠ 0)
    (ebs : bs = a * b / (Kt * ap)) :
    ap * x * v * bs * x * v / (a * (1 - x) * v * b) = x ^ 2 / (Kt / v * (1 - x)) := by
  subst ebs
  field_simp

end SootLimitOfACoCo
